import Mathlib

/-!
# Levinson relation: grain-boundary barriers and the transfer curve of a polycrystalline silicon transistor

An undoped n-channel polycrystalline silicon transistor at small drain voltage conducts by thermionic emission over grain-boundary barriers. The boundary traps are filled and flanked by sharp-edged depleted regions. With gate overdrive V measured from flat band, the drain current is proportional to V·exp(−A/V), where A = q³·Ns²·ts/(8·ep·kt·Cs).

All symbols are positive: q is the elementary charge, ep the film's absolute permittivity, ts its thickness, Cs the gate capacitance per area, kt the thermal energy kT, and Ns the number of traps per boundary area. The gate-induced electron density is n = Cs·V/(q·ts); depleted regions carry uniform charge density +q·n. The zero-bias barrier in volts is V_B = q·Ns²/(8·ep·n), and vb is the voltage across one boundary. VV is the overdrive V, and s = 1/V. If the flat-band voltage is assumed too high by dl, the apparent overdrive is wp = V − dl.
-/

open Real

namespace LevinsonRelationGrainBoundaryBarriersAnd

/-- The depleted widths x₁ = Ns/(2·n) − ep·vb/(q·Ns) and x₂ = Ns/(2·n) + ep·vb/(q·Ns) on the two sides of a boundary satisfy the voltage condition q·n/(2·ep)·(x₂² − x₁²) = vb. -/
theorem depletion_widths_satisfy_voltage_condition (q n ep Ns vb : ℝ) (hq : 0 < q) (hn : 0 < n) (hep : 0 < ep) (hNs : 0 < Ns) (hvb : 0 < vb) :
    q * n / (2 * ep) * ((Ns / (2 * n) + ep * vb / (q * Ns)) ^ 2 - (Ns / (2 * n) - ep * vb / (q * Ns)) ^ 2) = vb := by
  field_simp
  ring

/-- The barrier q·n·x₁²/(2·ep) on the side with the narrower depleted width x₁ = Ns/(2·n) − ep·vb/(q·Ns) equals V_B − vb/2 + vb²/(16·V_B). -/
theorem barrier_on_narrower_side_of_biased_boundary (q n ep Ns vb : ℝ) (hq : 0 < q) (hn : 0 < n) (hep : 0 < ep) (hNs : 0 < Ns) (hvb : 0 < vb) :
    q * n / (2 * ep) * (Ns / (2 * n) - ep * vb / (q * Ns)) ^ 2 = q * Ns ^ 2 / (8 * ep * n) - vb / 2 + vb ^ 2 / (16 * q * Ns ^ 2 / (8 * ep * n)) := by
  field_simp
  ring

/-- With n = Cs/(s·q·ts), the logarithm of the barrier factor exp(−q·V_B/kt) has the constant derivative −q³·Ns²·ts/(8·ep·kt·Cs) with respect to the inverse overdrive s. -/
theorem slope_of_log_barrier_factor_in_inverse_overdrive (q ep Ns kt s Cs ts : ℝ) (hq : 0 < q) (hep : 0 < ep) (hNs : 0 < Ns) (hkt : 0 < kt)
    (hs : 0 < s) (hCs : 0 < Cs) (hts : 0 < ts) :
    deriv (fun s ↦ log (exp ((-q) * (q * Ns ^ 2 / (8 * ep * (Cs / (s * q * ts)))) / kt))) s = (-q ^ 3) * Ns ^ 2 * ts / (8 * ep * kt * Cs) := by
  have hder : HasDerivAt (fun s ↦ log (exp ((-q) * (q * Ns ^ 2 / (8 * ep * (Cs / (s * q * ts)))) / kt))) _ s :=
    ((((hasDerivAt_const _ (q * Ns ^ 2)).fun_div (((hasDerivAt_const _ Cs).fun_div (((hasDerivAt_id' _).mul_const q).mul_const ts) (by positivity)).const_mul (8 * ep)) (by positivity)).const_mul (-q)).div_const kt).exp.log (by positivity)
  rw [hder.deriv]
  field_simp
  ring

/-- The overdrive dependence VV·exp(−A/VV) of the drain current has the logarithmic derivative 1/VV + A/VV² with respect to VV. -/
theorem logarithmic_derivative_of_transfer_curve (VV A : ℝ) (hVV : 0 < VV) (hA : 0 < A) :
    deriv (fun VV ↦ VV * exp ((-A) / VV)) VV / (VV * exp ((-A) / VV)) = 1 / VV + A / VV ^ 2 := by
  have hder : HasDerivAt (fun VV ↦ VV * exp ((-A) / VV)) _ VV :=
    (hasDerivAt_id' _).fun_mul ((hasDerivAt_const _ (-A)).fun_div (hasDerivAt_id' _) (by positivity)).exp
  rw [hder.deriv]
  field_simp
  ring

/-- With true overdrive V = wp + dl, the expression ln(V/wp) − A/V is, up to a constant, the logarithm of drain current over apparent overdrive. Its local slope against 1/wp, written as −wp² times its derivative with respect to wp at fixed dl, equals −A·(wp/V)² + dl·wp/V. -/
theorem local_slope_with_shifted_overdrive_origin (A dl wp : ℝ) (hA : 0 < A) (hdl : 0 < dl) (hwp : 0 < wp) :
    (-wp ^ 2) * deriv (fun wp ↦ log ((wp + dl) / wp) - A / (wp + dl)) wp = (-A) * (wp / (wp + dl)) ^ 2 + dl * wp / (wp + dl) := by
  have hder : HasDerivAt (fun wp ↦ log ((wp + dl) / wp) - A / (wp + dl)) _ wp :=
    ((((hasDerivAt_id' _).add_const dl).fun_div (hasDerivAt_id' _) (by positivity)).log (by positivity)).fun_sub ((hasDerivAt_const _ A).fun_div ((hasDerivAt_id' _).add_const dl) (by positivity))
  rw [hder.deriv]
  field_simp
  ring

end LevinsonRelationGrainBoundaryBarriersAnd
